import Mathlib

/-!
# Growth and shrinkage of a stacking-fault loop in silicon

A circular stacking fault in silicon, bounded by a thin dislocation ring, grows or shrinks by steady diffusion of self-interstitials. The loop radius is xr, the core radius xc, and L = ln(8·xr/xc), written xl in one theorem. Per unit area, the fault has energy xg and xn extra atoms. The loop energy is taken as π·xr²·xg + 2π·xr·xa·(L−1), with xa = Gb²/(4π(1−ν)) (shear modulus G, Burgers vector b, Poisson's ratio ν).

Line tension multiplies the fault's equilibrium concentration C_F by exp(x). With fast attachment at the core, the shrinkage speed is proportional to (xd+exp(x)−1)/L, where xd = 1−C∞/C_F is the undersaturation and C∞ the distant concentration. In the theorem on diffusion and attachment in series, xd is instead the interstitial diffusivity, and xk is the attachment current per unit dislocation length and unit concentration difference.
-/

open Real

namespace GrowthAndShrinkageOfAStacking

/-- The derivative of the loop energy with respect to the radius, divided by that of the number of atoms π·xr²·xn in the loop, equals (xg + xa·L/xr)/xn. -/
theorem loop_energy_per_added_atom (xr xc xa xg xn : ℝ) (hxr : 0 < xr) (hxc : 0 < xc) (hxa : 0 < xa) (hxg : 0 < xg)
    (hxn : 0 < xn) (hne : deriv (fun xr ↦ π * xr ^ 2 * xn) xr ≠ 0) :
    deriv (fun xr ↦ π * xr ^ 2 * xg + 2 * π * xr * xa * (log (8 * xr / xc) - 1)) xr / deriv (fun xr ↦ π * xr ^ 2 * xn) xr = (xg + xa * log (8 * xr / xc) / xr) / xn := by
  have hder1 : HasDerivAt (fun xr ↦ π * xr ^ 2 * xg + 2 * π * xr * xa * (log (8 * xr / xc) - 1)) _ xr :=
    ((((hasDerivAt_id' _).fun_pow 2).const_mul π).mul_const xg).fun_add ((((hasDerivAt_id' _).const_mul (2 * π)).mul_const xa).fun_mul (((((hasDerivAt_id' _).const_mul 8).div_const xc).log (by positivity)).sub_const 1))
  have hder2 : HasDerivAt (fun xr ↦ π * xr ^ 2 * xn) _ xr :=
    (((hasDerivAt_id' _).fun_pow 2).const_mul π).mul_const xn
  rw [hder1.deriv, hder2.deriv]
  field_simp
  ring

/-- The derivative of xr·(L − 1) with respect to the loop radius is L. -/
theorem antiderivative_of_ring_logarithm (xr xc : ℝ) (hxr : 0 < xr) (hxc : 0 < xc) :
    deriv (fun xr ↦ xr * (log (8 * xr / xc) - 1)) xr = log (8 * xr / xc) := by
  have hder : HasDerivAt (fun xr ↦ xr * (log (8 * xr / xc) - 1)) _ xr :=
    (hasDerivAt_id' _).fun_mul (((((hasDerivAt_id' _).const_mul 8).div_const xc).log (by positivity)).sub_const 1)
  rw [hder.deriv]
  field_simp
  ring

/-- For positive undersaturation xd, the inverse driving force 1/(xd + exp(x) − 1) has derivative −1/xd² with respect to the line-tension parameter x at x = 0. -/
theorem slope_of_inverse_driving_force_at_zero_line_tension (xd : ℝ) (hxd : 0 < xd) (hne : xd + exp 0 - 1 ≠ 0) :
    deriv (fun x ↦ 1 / (xd + exp x - 1)) 0 = (-1) / xd ^ 2 := by
  have hder : HasDerivAt (fun x ↦ 1 / (xd + exp x - 1)) _ 0 :=
    (hasDerivAt_const _ 1).fun_div (((hasDerivAt_id' _).exp.const_add xd).sub_const 1) (by positivity)
  rw [hder.deriv]
  norm_num

/-- The derivative of L³/3 with respect to the loop radius is L²/xr. -/
theorem antiderivative_of_ring_logarithm_squared_over_radius (xr xc : ℝ) (hxr : 0 < xr) (hxc : 0 < xc) :
    deriv (fun xr ↦ (log (8 * xr / xc)) ^ 3 / 3) xr = (log (8 * xr / xc)) ^ 2 / xr := by
  have hder : HasDerivAt (fun xr ↦ (log (8 * xr / xc)) ^ 3 / 3) _ xr :=
    (((((hasDerivAt_id' _).const_mul 8).div_const xc).log (by positivity)).fun_pow 3).div_const 3
  rw [hder.deriv]
  field_simp
  ring

/-- With xd the diffusivity, the reciprocal of the sum of the diffusion resistance xl/(4π²·xr·xd) and the attachment resistance 1/(2π·xr·xk), divided by 2π·xr·xn, equals 2π·xd/(xn·(xl + 2π·xd/xk)). This is the climb speed per unit concentration difference. -/
theorem climb_speed_with_diffusion_and_attachment_in_series (xr xn xd xk xl : ℝ) (hxr : 0 < xr) (hxn : 0 < xn) (hxd : 0 < xd) (hxk : 0 < xk)
    (hxl : 0 < xl) :
    1 / (xl / (4 * π ^ 2 * xr * xd) + 1 / (2 * π * xr * xk)) / (2 * π * xr * xn) = 2 * π * xd / (xn * (xl + 2 * π * xd / xk)) := by
  field_simp
  ring

/-- The derivative of xr²·(L − 1/2) with respect to the loop radius is 2·xr·L. -/
theorem antiderivative_of_twice_radius_times_ring_logarithm (xr xc : ℝ) (hxr : 0 < xr) (hxc : 0 < xc) :
    deriv (fun xr ↦ xr ^ 2 * (log (8 * xr / xc) - 1 / 2)) xr = 2 * xr * log (8 * xr / xc) := by
  have hder : HasDerivAt (fun xr ↦ xr ^ 2 * (log (8 * xr / xc) - 1 / 2)) _ xr :=
    ((hasDerivAt_id' _).fun_pow 2).fun_mul (((((hasDerivAt_id' _).const_mul 8).div_const xc).log (by positivity)).sub_const (1 / 2))
  rw [hder.deriv]
  field_simp
  ring

end GrowthAndShrinkageOfAStacking
